import Mathlib

/-!
# Refraction and reflection of a particle at an attractive surface layer

A classical particle with kinetic energy E, such as a neutralised W⁺ ion approaching tungsten, crosses a planar attractive layer in which its potential energy falls from 0 to −U. Energy and the momentum along the surface are conserved, so the particle enters with kinetic energy E + U, and an oblique path is bent towards the normal. The symbol u is the ratio U/E > 0. In the limit of grazing incidence, the angle of entry, measured in radians from the inward normal, is θc = arctan(1/√u). Collisions inside are assumed to leave the particle a fraction r > 0 of its kinetic energy. If it then escapes, it loses the energy U on crossing the layer outwards, so its final kinetic energy in units of E is r(1 + u) − u.
-/

open Real

namespace RefractionAndReflectionOfAParticle

/-- The derivative of the limiting entry angle θc = arctan(1/√u) with respect to ln u, written as u·dθc/du, equals −√u/(2(1 + u)). -/
theorem grazing_entry_angle_derivative_wrt_log_depth (u : ℝ) (hu : 0 < u) :
    u * deriv (fun u ↦ arctan (1 / √u)) u = (-√u) / (2 * (1 + u)) := by
  have hder : HasDerivAt (fun u ↦ arctan (1 / √u)) _ u :=
    ((hasDerivAt_const _ 1).fun_div ((hasDerivAt_id' _).sqrt (by positivity)) (by positivity)).arctan
  rw [hder.deriv]
  field_simp
  rw [Real.sq_sqrt (by positivity)]
  ring

/-- The kinetic energy of an escaped particle in units of E, r(1 + u) − u, equals r − (1 − r)u, that is, its value r without attraction minus (1 − r)u. -/
theorem escape_energy_eq_retained_fraction_sub_depth_term (u r : ℝ) (hu : 0 < u) (hr : 0 < r) :
    r * (1 + u) - u = r - (1 - r) * u := by
  ring

end RefractionAndReflectionOfAParticle
